import Mathlib

/-!
# Duffing resonator at the onset of bistability

A driven vibration mode with displacement x obeys ẍ + (w/q)ẋ + w²x + al·x³ = f cos ωt. Here w is the angular resonance frequency at small amplitude, q the quality factor, al > 0 the cubic coefficient and f the drive force amplitude per modal mass. The premises are large q, a drive near resonance, and weak nonlinearity and drive; steady states are taken to leading order in 1/q.

A is the squared peak amplitude of the vibration, and y = 3·q·al·A/(4w²) is its scaled form. The detuning ω − w is scaled by w/(2q), and the squared drive f² becomes 3·q³·al·f²/(4w⁶). At the critical point, where bistability sets in, Acs is the squared amplitude, f2s the squared drive f² and sgs the detuning ω − w.
-/

open Real

namespace DuffingResonatorAtTheOnsetOf

/-- At the critical scaled detuning √3, the scaled squared drive needed for a steady vibration with scaled squared amplitude y equals the cube of y − 2/√3 plus the constant 8/(3√3). -/
theorem scaled_drive_at_critical_detuning (y : ℝ) (hy : 0 < y) :
    y * (1 + (√3 - y) ^ 2) = (y - 2 / √3) ^ 3 + 8 / (3 * √3) := by
  grind

/-- At the detuning sgs, the steady-state expression for f²/(4w²) at squared amplitude A equals its critical value f2s/(4w²) plus (3·al/(8w))² times the cube of A − Acs. -/
theorem drive_at_critical_detuning_in_physical_quantities (w q al A Acs f2s sgs : ℝ) (hw : 0 < w) (hq : 0 < q) (hal : 0 < al) (hA : 0 < A)
    (eAcs : Acs = 8 * w ^ 2 / (3 * √3 * q * al))
    (ef2s : f2s = 32 * w ^ 6 / (9 * √3 * q ^ 3 * al)) (esgs : sgs = √3 * w / (2 * q)) :
    A * ((sgs - 3 * al * A / (8 * w)) ^ 2 + (w / (2 * q)) ^ 2) = (3 * al / (8 * w)) ^ 2 * (A - Acs) ^ 3 + f2s / (4 * w ^ 2) := by
  subst esgs ef2s eAcs
  grind

end DuffingResonatorAtTheOnsetOf
